import Mathlib

/-!
# Output charge and stored energy of an abrupt junction

A semiconductor switch with its channel off is modelled as a one-sided abrupt junction on a uniformly doped drift layer, in the depletion approximation, with the layer thicker than the depletion width. Here u > 0 is the drain-source voltage, p > 0 the built-in voltage, Cs > 0 the capacitance at zero bias, and ss = √(1 + u/p) the ratio of the depletion width to its zero-bias value. The differential output capacitance of this model, taken as given, is Cs/ss. The output charge Qoss and the stored energy Eoss are defined as the integrals, over voltage from 0 to u, of the capacitance and of voltage times capacitance. The theorems check the derivatives of their closed forms with respect to u. In the polynomial identity, y > 0 stands for the width ratio ss.
-/

open Real

namespace OutputChargeAndStoredEnergyOf

/-- The closed form of the output charge, 2·Cs·p·(√(1 + u/p) − 1), has as its derivative with respect to the voltage u the differential capacitance Cs/ss. -/
theorem output_charge_deriv_eq_capacitance (u p Cs ss : ℝ) (hu : 0 < u) (hp : 0 < p) (hCs : 0 < Cs) (ess : ss = √(1 + u / p)) :
    deriv (fun u ↦ 2 * Cs * p * (√(1 + u / p) - 1)) u = Cs / ss := by
  subst ess
  have hder : HasDerivAt (fun u ↦ 2 * Cs * p * (√(1 + u / p) - 1)) _ u :=
    (((((hasDerivAt_id' _).div_const p).const_add 1).sqrt (by positivity)).sub_const 1).const_mul (2 * Cs * p)
  rw [hder.deriv]
  field_simp

/-- The closed form of the stored energy, (2/3)·Cs·p²·(√(1 + u/p) − 1)²·(√(1 + u/p) + 2), has as its derivative with respect to u the voltage times the differential capacitance, u·Cs/ss. -/
theorem stored_energy_deriv_eq_voltage_mul_capacitance (u p Cs ss : ℝ) (hu : 0 < u) (hp : 0 < p) (hCs : 0 < Cs) (ess : ss = √(1 + u / p)) :
    deriv (fun u ↦ 2 * Cs * p ^ 2 * (√(1 + u / p) - 1) ^ 2 * (√(1 + u / p) + 2) / 3) u = u * Cs / ss := by
  subst ess
  have hder : HasDerivAt (fun u ↦ 2 * Cs * p ^ 2 * (√(1 + u / p) - 1) ^ 2 * (√(1 + u / p) + 2) / 3) _ u :=
    ((((((((hasDerivAt_id' _).div_const p).const_add 1).sqrt (by positivity)).sub_const 1).fun_pow 2).const_mul (2 * Cs * p ^ 2)).fun_mul (((((hasDerivAt_id' _).div_const p).const_add 1).sqrt (by positivity)).add_const 2)).div_const 3
  rw [hder.deriv]
  grind

/-- The factored form (y − 1)²(y + 2) of the polynomial in the stored energy equals the expanded form y³ − 3y + 2. -/
theorem stored_energy_polynomial_factored_eq_expanded (y : ℝ) (hy : 0 < y) :
    (y - 1) ^ 2 * (y + 2) = y ^ 3 - 3 * y + 2 := by
  ring

end OutputChargeAndStoredEnergyOf
